import Mathlib

/-!
# Coupled interstitials and vacancies: two derivatives of the concentration ratios

Dilute self-interstitials (I) and vacancies (V) diffuse in a crystal in steady state, appearing and annihilating in pairs. S_I and S_V are their concentrations divided by the equilibrium values. The positive constants a and b are diffusivity times equilibrium concentration for interstitials and vacancies respectively. The net recombination rate is K(S_I·S_V − 1), with K constant.

The variable p is the combination a·S_I − b·S_V. Under local equilibrium, S_I·S_V = 1, the positive solution for S_I is Sp = (p + Qp)/(2a), where Qp = √(p² + 4ab).

In a thin surface layer departing from local equilibrium, s > 0 is the local-equilibrium value of S_I at the surface, held constant across the layer. The variable u is the excess of a·S_I over a·s, which equals the excess of b·S_V over b/s. Thus S_I = s + u/a and S_V = 1/s + u/b.
-/

open Real

namespace CoupledInterstitialsAndVacanciesTwoDerivatives

/-- Under local equilibrium, the derivative of the interstitial concentration ratio Sp = (p + √(p² + 4ab))/(2a) with respect to p equals Sp/Qp. -/
theorem deriv_local_equilibrium_interstitial_ratio (a b p Qp Sp : ℝ) (ha : 0 < a) (hb : 0 < b) (hne : Qp ≠ 0)
    (eQp : Qp = √(p ^ 2 + 4 * a * b)) (eSp : Sp = (p + Qp) / (2 * a)) :
    deriv (fun p ↦ (p + √(p ^ 2 + 4 * a * b)) / (2 * a)) p = Sp / Qp := by
  subst eSp eQp
  have hder : HasDerivAt (fun p ↦ (p + √(p ^ 2 + 4 * a * b)) / (2 * a)) _ p :=
    ((hasDerivAt_id' _).fun_add ((((hasDerivAt_id' _).fun_pow 2).add_const (4 * a * b)).sqrt (by positivity))).div_const (2 * a)
  rw [hder.deriv]
  field_simp
  ring

/-- In the surface layer, the recombination factor S_I·S_V − 1 = (s + u/a)(1/s + u/b) − 1 has derivative (a·s + b/s)/(ab) with respect to u at u = 0. -/
theorem deriv_surface_layer_recombination_factor_at_zero (a b s : ℝ) (ha : 0 < a) (hb : 0 < b) (hs : 0 < s) :
    deriv (fun u ↦ (s + u / a) * (1 / s + u / b) - 1) 0 = (a * s + b / s) / (a * b) := by
  have hder : HasDerivAt (fun u ↦ (s + u / a) * (1 / s + u / b) - 1) _ 0 :=
    ((((hasDerivAt_id' _).div_const a).const_add s).fun_mul (((hasDerivAt_id' _).div_const b).const_add (1 / s))).sub_const 1
  rw [hder.deriv]
  field_simp
  ring

end CoupledInterstitialsAndVacanciesTwoDerivatives
